import Mathlib

/-!
# Pinned (001) regrowth front in a ⟨110⟩ fin: the {111} roof and its cross-section

An amorphised diamond-structure fin of width Wd, aligned along ⟨110⟩, recrystallises upwards from a (001) front pinned at both sidewalls; {111} facets (slope √2) are immobile. At time t and distance d from the nearer wall, the front height is the minimum over slopes 0≤p≤√2 of the flat-front height p·d+G(p)·t, where G is the vertical growth rate and v=G(0). The front tends to a roof of local height rr=√2·d, ridge height Wd/√2 and cross-section Wd²/(2√2). The fast model law is G(p)≥v(1−p/√2); the slow one is G(p)=v(1−p/√2)². Further, q is a slope, yy=p/√2 is the reduced slope, and z0=v·t is the height of an unpinned front.

In the lattice count, al is the cubic cell edge, (001) layers lie al/4 apart, and m numbers pairs of added layers. The starting layer has N rows spaced al/√2, so Wd=(N−1)·al/√2.
-/

open Real

namespace PinnedRegrowthFrontInAFin

/-- For the rate v(1 − p/√2), the lower bound in the fast law, the flat-front height equals the sum of the roof height √2·d with weight p/√2 and the unpinned height v·t with weight 1 − p/√2. -/
theorem staircase_flat_front_height_is_weighted_mean (p d t v : ℝ) (hp : 0 < p) (hd : 0 < d) (ht : 0 < t) (hv : 0 < v) :
    p * d + v * (1 - p / √2) * t = p / √2 * (√2 * d) + (1 - p / √2) * v * t := by
  field_simp

/-- The fast-law trapezoid area Wd·z0 − z0²/√2, evaluated at the ridge height z0 = Wd/√2, equals the roof cross-section Wd²/(2√2). -/
theorem trapezoid_area_at_ridge_height_eq_roof_area (Wd : ℝ) (hWd : 0 < Wd) :
    Wd * (Wd / √2) - (Wd / √2) ^ 2 / √2 = Wd ^ 2 / (2 * √2) := by
  field_simp
  rw [Real.sq_sqrt (by positivity)]
  ring

/-- The time derivative of the fast-law trapezoid area Wd·v·t − (v·t)²/√2 is v times Wd − √2·v·t, the width of the flat (001) top. -/
theorem trapezoid_area_rate_eq_speed_times_top_width (t v Wd : ℝ) (ht : 0 < t) (hv : 0 < v) (hWd : 0 < Wd) :
    deriv (fun t ↦ Wd * v * t - (v * t) ^ 2 / √2) t = v * (Wd - √2 * v * t) := by
  have hder : HasDerivAt (fun t ↦ Wd * v * t - (v * t) ^ 2 / √2) _ t :=
    ((hasDerivAt_id' _).const_mul (Wd * v)).fun_sub ((((hasDerivAt_id' _).const_mul v).fun_pow 2).div_const (√2))
  rw [hder.deriv]
  grind

/-- Under the slow law, for a positive slope q with nonzero growth rate, the ratio (√2 − q)/G(q) equals √2/(v(1 − q/√2)). -/
theorem slow_law_slope_deficit_over_growth_rate (v q : ℝ) (hv : 0 < v) (hq : 0 < q) (hne : v * (1 - q / √2) ^ 2 ≠ 0)
    (hne1 : v * (1 - q / √2) ≠ 0) :
    (√2 - q) / (v * (1 - q / √2) ^ 2) = √2 / (v * (1 - q / √2)) := by
  field_simp

/-- The derivative of the slow-law flat-front height yy·rr + z0(1 − yy)² with respect to the reduced slope yy vanishes at yy = 1 − rr/(2·z0). -/
theorem slow_law_flat_front_height_stationary_point (z0 rr : ℝ) (hz0 : 0 < z0) (hrr : 0 < rr) :
    deriv (fun yy ↦ yy * rr + z0 * (1 - yy) ^ 2) (1 - rr / (2 * z0)) + rr = rr := by
  have hder : HasDerivAt (fun yy ↦ yy * rr + z0 * (1 - yy) ^ 2) _ (1 - rr / (2 * z0)) :=
    ((hasDerivAt_id' _).mul_const rr).fun_add ((((hasDerivAt_id' _).const_sub 1).fun_pow 2).const_mul z0)
  rw [hder.deriv]
  grind

/-- At yy = 1 − rr/(2·z0), the slow-law flat-front height yy·rr + z0(1 − yy)² equals rr − rr²/(4·z0). -/
theorem slow_law_flat_front_height_at_stationary_point (z0 rr : ℝ) (hz0 : 0 < z0) (hrr : 0 < rr) :
    (1 - rr / (2 * z0)) * rr + z0 * (1 - (1 - rr / (2 * z0))) ^ 2 = rr - rr ^ 2 / (4 * z0) := by
  field_simp
  ring

/-- For positive d and t, the flank profile u = √2·d − (√2·d)²/(4·v·t) satisfies the slow-law equation of motion ∂u/∂t = v(1 − (∂u/∂d)/√2)². -/
theorem slow_law_flank_satisfies_equation_of_motion (d t v : ℝ) (hd : 0 < d) (ht : 0 < t) (hv : 0 < v) :
    deriv (fun t ↦ √2 * d - (√2 * d) ^ 2 / (4 * v * t)) t = v * (1 - deriv (fun d ↦ √2 * d - (√2 * d) ^ 2 / (4 * v * t)) d / √2) ^ 2 := by
  have hder1 : HasDerivAt (fun t ↦ √2 * d - (√2 * d) ^ 2 / (4 * v * t)) _ t :=
    ((hasDerivAt_const _ ((√2 * d) ^ 2)).fun_div ((hasDerivAt_id' _).const_mul (4 * v)) (by positivity)).const_sub (√2 * d)
  have hder2 : HasDerivAt (fun d ↦ √2 * d - (√2 * d) ^ 2 / (4 * v * t)) _ d :=
    ((hasDerivAt_id' _).const_mul (√2)).fun_sub ((((hasDerivAt_id' _).const_mul (√2)).fun_pow 2).div_const (4 * v * t))
  rw [hder1.deriv, hder2.deriv]
  field_simp
  ring

/-- With the ridge height h = Wd/√2, the early-time slow-law area Wd·z0(1 − 2·z0/(3h)), evaluated at z0 = h/2, equals two thirds of the roof cross-section. -/
theorem slow_law_area_at_half_ridge_height_eq_two_thirds_roof_area (Wd : ℝ) (hWd : 0 < Wd) :
    Wd * (Wd / (2 * √2)) * (1 - 2 * (Wd / (2 * √2)) / (3 * Wd / √2)) = 2 / 3 * Wd ^ 2 / (2 * √2) := by
  field_simp
  ring

/-- At the distance (Wd − m·al/√2)/2 from the centre of the fin, the position of the outermost rows of layer 2m, the roof height equals that layer's height m·al/2. -/
theorem outermost_lattice_rows_lie_on_roof (Wd al m : ℝ) (hWd : 0 < Wd) (hal : 0 < al) (hm : 0 < m) :
    √2 * (Wd / 2 - (Wd - m * al / √2) / 2) = m * al / 2 := by
  field_simp
  ring

/-- The height of the ridge layer 2(N − 1), with layers al/4 apart, equals the fin width (N − 1)·al/√2 divided by √2. -/
theorem lattice_ridge_height_eq_width_div_sqrt_two (al N : ℝ) (hal : 0 < al) (hN : 0 < N) :
    2 * (N - 1) * al / 4 = (N - 1) * al / √2 / √2 := by
  field_simp
  rw [Real.sq_sqrt (by positivity)]
  ring

/-- The area of N(N − 1) added rows, each of cross-section al·(al/√2)/4, equals the roof cross-section for the width (N − 1)·al/√2 times 1 + 1/(N − 1). -/
theorem lattice_area_eq_roof_area_times_correction (al N : ℝ) (hal : 0 < al) (hN : 0 < N) (hne : N - 1 ≠ 0) :
    N * (N - 1) * al * (al / √2) / 4 = ((N - 1) * al / √2) ^ 2 / (2 * √2) * (1 + 1 / (N - 1)) := by
  field_simp
  rw [Real.sq_sqrt (by positivity)]
  ring

/-- With one extra full layer of N rows, the area of the N² added rows, each of cross-section al·(al/√2)/4, equals the roof cross-section for the width (N − 1)·al/√2 times (1 + 1/(N − 1))². -/
theorem lattice_area_with_extra_layer_eq_roof_area_times_correction_squared (al N : ℝ) (hal : 0 < al) (hN : 0 < N) (hne : N - 1 ≠ 0) :
    N ^ 2 * al * (al / √2) / 4 = ((N - 1) * al / √2) ^ 2 / (2 * √2) * (1 + 1 / (N - 1)) ^ 2 := by
  field_simp
  rw [Real.sq_sqrt (by positivity)]
  ring

end PinnedRegrowthFrontInAFin
